import Mathlib

/-!
# Step velocity in the quasi-static Burton–Cabrera–Frank model

A crystal surface is a staircase of straight steps with spacing Ls, descending toward positive x; x is measured from the middle of a terrace. Dilute adatoms arrive at the rate Fs per unit area, diffuse with coefficient Ds and desorb with mean lifetime ts; lam = √(Ds·ts) is the diffusion length and zs = Ls/(2·lam). The steps are perfect sinks and sources, holding the adatom density at its equilibrium value ce. They move steadily, but the density is calculated as if they stood still: Ds·c″ + Fs − c/ts = 0. The theorems start from the solution

c(x) = Fs·ts − (Fs·ts − ce)·cosh(x/lam)/cosh(zs).

With Om the area per atom of a layer, counting atoms at a step gives its velocity as Om·Ds·[c′(−Ls/2) − c′(Ls/2)], where primes denote d/dx. vB is the Burton–Cabrera–Frank velocity, positive for growth.
-/

open Real

namespace StepVelocityInTheQuasiStatic

/-- At the right end of the terrace, x = Ls/2, the density profile takes the equilibrium value ce. -/
theorem density_at_right_step_eq_equilibrium (Ls lam ts Fs ce : ℝ) (hLs : 0 < Ls) (hlam : 0 < lam) (hts : 0 < ts) (hFs : 0 < Fs)
    (hce : 0 < ce) :
    Fs * ts - (Fs * ts - ce) * cosh (Ls / 2 / lam) / cosh (Ls / (2 * lam)) = ce := by
  field_simp
  ring

/-- At the left end of the terrace, x = −Ls/2, the density profile takes the equilibrium value ce. -/
theorem density_at_left_step_eq_equilibrium (Ls lam ts Fs ce : ℝ) (hLs : 0 < Ls) (hlam : 0 < lam) (hts : 0 < ts) (hFs : 0 < Fs)
    (hce : 0 < ce) :
    Fs * ts - (Fs * ts - ce) * cosh ((-Ls) / 2 / lam) / cosh (Ls / (2 * lam)) = ce := by
  simp only [Real.sinh_eq, Real.cosh_eq, Real.tanh_eq_sinh_div_cosh]
  field_simp
  ring

/-- The derivative of the density profile with respect to x is −(Fs·ts − ce)·sinh(x/lam)/(lam·cosh zs). -/
theorem density_profile_gradient (x Ls lam ts Fs ce zs : ℝ) (hLs : 0 < Ls) (hlam : 0 < lam) (hts : 0 < ts) (hFs : 0 < Fs)
    (hce : 0 < ce) (ezs : zs = Ls / (2 * lam)) :
    deriv (fun x ↦ Fs * ts - (Fs * ts - ce) * cosh (x / lam) / cosh (Ls / (2 * lam))) x = (-(Fs * ts - ce)) * sinh (x / lam) / (lam * cosh zs) := by
  subst ezs
  have hder : HasDerivAt (fun x ↦ Fs * ts - (Fs * ts - ce) * cosh (x / lam) / cosh (Ls / (2 * lam))) _ x :=
    ((((hasDerivAt_id' _).div_const lam).cosh.const_mul (Fs * ts - ce)).div_const (cosh (Ls / (2 * lam)))).const_sub (Fs * ts)
  rw [hder.deriv]
  ring

/-- At the right end of the terrace, the diffusion current −Ds·c′(Ls/2) of the profile equals lam·(Fs − ce/ts)·tanh zs. -/
theorem diffusion_current_at_right_step (Ls lam ts Fs ce Ds zs : ℝ) (hLs : 0 < Ls) (hlam : 0 < lam) (hts : 0 < ts) (hFs : 0 < Fs)
    (hce : 0 < ce) (eDs : Ds = lam ^ 2 / ts) (ezs : zs = Ls / (2 * lam)) :
    (-Ds) * deriv (fun x ↦ Fs * ts - (Fs * ts - ce) * cosh (x / lam) / cosh (Ls / (2 * lam))) (Ls / 2) = lam * (Fs - ce / ts) * tanh zs := by
  subst ezs eDs
  have hder : HasDerivAt (fun x ↦ Fs * ts - (Fs * ts - ce) * cosh (x / lam) / cosh (Ls / (2 * lam))) _ (Ls / 2) :=
    ((((hasDerivAt_id' _).div_const lam).cosh.const_mul (Fs * ts - ce)).div_const (cosh (Ls / (2 * lam)))).const_sub (Fs * ts)
  rw [hder.deriv]
  rw [Real.tanh_eq_sinh_div_cosh]
  field_simp

/-- For the quasi-static profile, the step velocity Om·Ds·[c′(−Ls/2) − c′(Ls/2)] equals the Burton–Cabrera–Frank velocity vB = 2·Om·lam·(Fs − ce/ts)·tanh zs. -/
theorem atom_count_at_step_gives_bcf_velocity (Ls lam ts Fs ce Om Ds zs vB : ℝ) (hLs : 0 < Ls) (hlam : 0 < lam) (hts : 0 < ts)
    (hFs : 0 < Fs) (hce : 0 < ce) (hOm : 0 < Om) (eDs : Ds = lam ^ 2 / ts)
    (ezs : zs = Ls / (2 * lam)) (evB : vB = 2 * Om * lam * (Fs - ce / ts) * tanh zs) :
    Om * Ds * (deriv (fun x ↦ Fs * ts - (Fs * ts - ce) * cosh (x / lam) / cosh (Ls / (2 * lam))) ((-Ls) / 2) - deriv (fun x ↦ Fs * ts - (Fs * ts - ce) * cosh (x / lam) / cosh (Ls / (2 * lam))) (Ls / 2)) = vB := by
  subst evB ezs eDs
  have hder1 : HasDerivAt (fun x ↦ Fs * ts - (Fs * ts - ce) * cosh (x / lam) / cosh (Ls / (2 * lam))) _ ((-Ls) / 2) :=
    ((((hasDerivAt_id' _).div_const lam).cosh.const_mul (Fs * ts - ce)).div_const (cosh (Ls / (2 * lam)))).const_sub (Fs * ts)
  have hder2 : HasDerivAt (fun x ↦ Fs * ts - (Fs * ts - ce) * cosh (x / lam) / cosh (Ls / (2 * lam))) _ (Ls / 2) :=
    ((((hasDerivAt_id' _).div_const lam).cosh.const_mul (Fs * ts - ce)).div_const (cosh (Ls / (2 * lam)))).const_sub (Fs * ts)
  rw [hder1.deriv, hder2.deriv]
  simp only [Real.sinh_eq, Real.cosh_eq, Real.tanh_eq_sinh_div_cosh]
  field_simp
  ring

end StepVelocityInTheQuasiStatic
